import Mathlib

/-!
# Potential across an n-type current aperture up to pinch-off

An n-type aperture of full width L and permittivity ep lies between two equipotential p-type layers; x is the distance from its centre, with junctions at ±L/2. Its uniform donor charge density is rho = qN (elementary charge times donor density). Each cross-section is treated one-dimensionally in the depletion approximation. Relative to the p layers, the empty aperture has central potential U₀ = rho·L²/(8·ep). Below pinch-off, a neutral core has potential U = U₀·s², so s = √(U/U₀). For core width b, the potential in the depleted strips beside it is U − rho/(2·ep)·(|x| − b/2)². The symbol u is an arbitrary positive constant added to the potential, so that the p layers lie at u. A one-site model approximates the potential by a triangle vanishing at both junctions, which at pinch-off is U₀·(1 − 2|x|/L).
-/

open Real

namespace PotentialAcrossAnNTypeCurrent

/-- With core potential U₀·s² and core width L·(1 − s), the potential drop across a depleted strip cancels the core potential. The potential at the junction x = L/2 therefore equals u, that of the p layers. -/
theorem depleted_strip_potential_meets_junction_boundary_condition (L ep rho u s : ℝ) (hL : 0 < L) (hep : 0 < ep) (hrho : 0 < rho) (hu : 0 < u) (hs : 0 < s) :
    rho * L ^ 2 / (8 * ep) * s ^ 2 - rho / (2 * ep) * (L / 2 - L * (1 - s) / 2) ^ 2 + u = u := by
  ring

/-- At pinch-off, the right-hand branch U₀·(1 − 2x/L) of the triangular potential has the uniform electric field rho·L/(4·ep), the field being minus the derivative of the potential with respect to x. -/
theorem triangular_potential_field_at_pinch_off (x L ep rho : ℝ) (hL : 0 < L) (hep : 0 < ep) (hrho : 0 < rho) :
    -deriv (fun x ↦ rho * L ^ 2 / (8 * ep) * (1 - 2 * x / L)) x = rho * L / (4 * ep) := by
  have hder : HasDerivAt (fun x ↦ rho * L ^ 2 / (8 * ep) * (1 - 2 * x / L)) _ x :=
    ((((hasDerivAt_id' _).const_mul 2).div_const L).const_sub 1).const_mul (rho * L ^ 2 / (8 * ep))
  rw [hder.deriv]
  field_simp
  ring

end PotentialAcrossAnNTypeCurrent
